import Mathlib

/-!
# The binomial parameter Q of click counts in an array of on-off avalanche diodes

Light is divided among Ns independent on-off avalanche diodes (cells), identical and equally lit unless stated otherwise. The clicks per gate have mean mean1 and variance var1; Q = Ns·var1/(mean1·(Ns − mean1)) − 1 vanishes for binomial clicks. g1 and g2 are the probabilities that one and two chosen cells stay silent, with dark avalanches included unless a comment excludes them. dd is the probability that a cell has no dark avalanche. ee is the detection efficiency, except in the 16-cell theorem, where it is the relative imbalance of click probabilities. y is efficiency divided by Ns; lam is the two-photon weight in a mixture with vacuum. uu is the mean number of triggering photons per cell and gate for single-mode pseudothermal light. pp is a click probability, specified where used. The expressions for silence probabilities and click moments are taken as given.
-/

open Real

namespace TheBinomialParameterQOfClick

/-- With mean click number Ns·(1 − g1) and variance Ns·g1·(1 − g1) + Ns·(Ns − 1)·(g2 − g1²), Q equals Ns − 1 times (g2 − g1²)/(g1·(1 − g1)), the correlation coefficient of two cells. -/
theorem q_from_silence_probabilities (Ns g1 g2 : ℝ) (hNs : 0 < Ns) (hg1 : 0 < g1) (hg2 : 0 < g2)
    (hne : Ns * (1 - g1) * (Ns - Ns * (1 - g1)) ≠ 0) (hne1 : g1 * (1 - g1) ≠ 0) :
    Ns * (Ns * g1 * (1 - g1) + Ns * (Ns - 1) * (g2 - g1 ^ 2)) / (Ns * (1 - g1) * (Ns - Ns * (1 - g1))) - 1 = (Ns - 1) * (g2 - g1 ^ 2) / (g1 * (1 - g1)) := by
  grind

/-- Here g1 and g2 exclude dark avalanches, so the full silence probabilities are dd·g1 and dd²·g2. The correlation coefficient of two cells then factors into (g2 − g1²)/g1 times dd/(1 − dd·g1). -/
theorem cell_correlation_dark_avalanche_factor (g1 g2 dd : ℝ) (hg1 : 0 < g1) (hg2 : 0 < g2) (hdd : 0 < dd)
    (hne : dd * g1 * (1 - dd * g1) ≠ 0) (hne1 : 1 - dd * g1 ≠ 0) :
    (dd ^ 2 * g2 - (dd * g1) ^ 2) / (dd * g1 * (1 - dd * g1)) = (g2 - g1 ^ 2) / g1 * dd / (1 - dd * g1) := by
  field_simp

/-- For one photon and no dark avalanches, the silence probabilities 1 − ee/Ns and 1 − 2·ee/Ns give Q = −ee·(Ns − 1)/(Ns − ee). -/
theorem single_photon_q_from_silence_probabilities (Ns ee : ℝ) (hNs : 0 < Ns) (hee : 0 < ee) (hne : (1 - ee / Ns) * (ee / Ns) ≠ 0)
    (hne1 : Ns - ee ≠ 0) :
    (Ns - 1) * (1 - 2 * ee / Ns - (1 - ee / Ns) ^ 2) / ((1 - ee / Ns) * (ee / Ns)) = (-ee) * (Ns - 1) / (Ns - ee) := by
  field_simp
  ring

/-- For one photon and no dark avalanches, the click mean ee and variance ee·(1 − ee), inserted in the definition of Q, give Q = −ee·(Ns − 1)/(Ns − ee). -/
theorem single_photon_q_from_mean_and_variance (Ns ee : ℝ) (hNs : 0 < Ns) (hee : 0 < ee) (hne : ee * (Ns - ee) ≠ 0) (hne1 : Ns - ee ≠ 0) :
    Ns * ee * (1 - ee) / (ee * (Ns - ee)) - 1 = (-ee) * (Ns - 1) / (Ns - ee) := by
  field_simp
  ring

/-- For a mixture of vacuum (weight 1 − lam) and a two-photon state (weight lam) without dark avalanches, the silence probabilities are g1 = 1 − lam + lam·(1 − y)² and g2 = 1 − lam + lam·(1 − 2y)². The covariance g2 − g1² of two cells equals lam·y²·(2 − lam·(2 − y)²). -/
theorem vacuum_two_photon_mixture_cell_covariance (y lam : ℝ) (hy : 0 < y) (hlam : 0 < lam) :
    1 - lam + lam * (1 - 2 * y) ^ 2 - (1 - lam + lam * (1 - y) ^ 2) ^ 2 = lam * y ^ 2 * (2 - lam * (2 - y) ^ 2) := by
  ring

/-- The departure of the clicks from Poisson variance, var1/mean1 − 1, equals (1 + Q)·(1 − mean1/Ns) − 1. -/
theorem variance_to_mean_ratio_in_terms_of_q (Ns mean1 var1 : ℝ) (hNs : 0 < Ns) (hmean1 : 0 < mean1) (hvar1 : 0 < var1)
    (hne : mean1 * (Ns - mean1) ≠ 0) :
    Ns * var1 / (mean1 * (Ns - mean1)) * (1 - mean1 / Ns) - 1 = var1 / mean1 - 1 := by
  grind

/-- For pseudothermal light, the silence probabilities dd/(1 + uu) and dd²/(1 + 2·uu) give Q = (Ns − 1)·dd·uu²/((1 + 2·uu)·(1 + uu − dd)). -/
theorem pseudothermal_q_with_dark_avalanches (Ns dd uu : ℝ) (hNs : 0 < Ns) (hdd : 0 < dd) (huu : 0 < uu)
    (hne : dd / (1 + uu) * (1 - dd / (1 + uu)) ≠ 0) (hne1 : (1 + 2 * uu) * (1 + uu - dd) ≠ 0) :
    (Ns - 1) * (dd ^ 2 / (1 + 2 * uu) - dd ^ 2 / (1 + uu) ^ 2) / (dd / (1 + uu) * (1 - dd / (1 + uu))) = (Ns - 1) * dd * uu ^ 2 / ((1 + 2 * uu) * (1 + uu - dd)) := by
  field_simp
  ring

/-- For pseudothermal light without dark avalanches, take Q = (Ns − 1)·uu/(1 + 2·uu) and mean1/Ns = uu/(1 + uu). The variance-to-mean ratio of the clicks minus one, written as (1 + Q)·(1 − mean1/Ns) − 1, then equals uu·(Ns − 2 − 2·uu)/((1 + uu)·(1 + 2·uu)). -/
theorem pseudothermal_variance_to_mean_ratio (Ns uu : ℝ) (hNs : 0 < Ns) (huu : 0 < uu) :
    (1 + (Ns - 1) * uu / (1 + 2 * uu)) * (1 - uu / (1 + uu)) - 1 = uu * (Ns - 2 - 2 * uu) / ((1 + uu) * (1 + 2 * uu)) := by
  field_simp
  ring

/-- A coherent pulse falls on one randomly chosen cell and makes it click with probability pp, with no dark avalanches. Q, written as minus the variance pp²·(Ns − 1)/Ns² of the click probabilities across the array divided by (pp/Ns)·(1 − pp/Ns), equals −pp·(Ns − 1)/(Ns − pp). -/
theorem q_for_pulse_on_one_random_cell (Ns pp : ℝ) (hNs : 0 < Ns) (hpp : 0 < pp) (hne : pp / Ns * (1 - pp / Ns) ≠ 0)
    (hne1 : Ns - pp ≠ 0) :
    (-(pp ^ 2 * (Ns - 1) / Ns ^ 2)) / (pp / Ns * (1 - pp / Ns)) = (-pp) * (Ns - 1) / (Ns - pp) := by
  field_simp

/-- Of 16 independent cells in steady light, eight click with probability pp·(1 + ee) and eight with pp·(1 − ee), where pp is the average click probability and ee the relative imbalance. Their summed variances and the mean click number 16·pp give Q = −ee²·16·pp/(16 − 16·pp). -/
theorem q_for_sixteen_unequally_lit_cells (ee pp : ℝ) (hee : 0 < ee) (hpp : 0 < pp) (hne : 16 * pp * (16 - 16 * pp) ≠ 0)
    (hne1 : 16 - 16 * pp ≠ 0) :
    16 * (8 * pp * (1 + ee) * (1 - pp * (1 + ee)) + 8 * pp * (1 - ee) * (1 - pp * (1 - ee))) / (16 * pp * (16 - 16 * pp)) - 1 = (-ee ^ 2) * 16 * pp / (16 - 16 * pp) := by
  grind

/-- At fixed var1 and Ns, the derivative of 1 + Q with respect to mean1 is −(1 + Q)·(Ns − 2·mean1)/(mean1·(Ns − mean1)). -/
theorem derivative_of_one_plus_q_in_mean_clicks (Ns mean1 var1 : ℝ) (hNs : 0 < Ns) (hmean1 : 0 < mean1) (hvar1 : 0 < var1)
    (hne : mean1 * (Ns - mean1) ≠ 0) :
    deriv (fun mean1 ↦ Ns * var1 / (mean1 * (Ns - mean1))) mean1 = (-(Ns * var1 / (mean1 * (Ns - mean1)))) * (Ns - 2 * mean1) / (mean1 * (Ns - mean1)) := by
  have hder : HasDerivAt (fun mean1 ↦ Ns * var1 / (mean1 * (Ns - mean1))) _ mean1 :=
    (hasDerivAt_const _ (Ns * var1)).fun_div ((hasDerivAt_id' _).fun_mul ((hasDerivAt_id' _).const_sub Ns)) hne
  rw [hder.deriv]
  field_simp
  ring

end TheBinomialParameterQOfClick
